import Mathlib

/-!
# Ising model on a Cayley tree: spin correlations and zeros of the partition function

Ising spins with a uniform ferromagnetic coupling J sit on a finite Cayley tree with branching number g and free boundary spins. Here t = tanh(J/k_BT). In zero field, two spins d bonds apart have correlation t^d, and the sum over all ordered pairs of sites is the variance of the total spin. Write Sₙ = 1 + gt + … + (gt)ⁿ.

The symbol hs is a real uniform field in units of k_BT. The zeros of the partition function lie at imaginary fields, and th > 0 is the position on that axis. Each pair of zeros ±i·th contributes ln(1 + hs²/th²) to the logarithm of the partition function relative to zero field. Integration by parts gives the field-dependent part of −(free energy per site)/k_BT as an integral over th of a kernel times the number of zeros per site between 0 and i·th.
-/

open Real

namespace IsingModelOnACayleyTree

/-- For the tree with g = 2 and height 2, which has 7 sites and 6, 7, 4 and 4 unordered pairs at distances 1, 2, 3 and 4, the sum of t^d over all ordered pairs, self-pairs included, equals S₂² + (1 − t²)(4S₀² + 2S₁²). Here S₀ = 1, S₁ = 1 + 2t and S₂ = 1 + 2t + 4t². -/
theorem pair_correlation_sum_on_seven_site_tree (t : ℝ) (ht : 0 < t) :
    7 + 2 * (6 * t + 7 * t ^ 2 + 4 * t ^ 3 + 4 * t ^ 4) = (1 + 2 * t + 4 * t ^ 2) ^ 2 + (1 - t ^ 2) * (4 + 2 * (1 + 2 * t) ^ 2) := by
  ring

/-- For positive hs and th, minus the derivative with respect to th of ln(1 + hs²/th²), the contribution of one pair of zeros, equals the free-energy kernel 2hs²/(th(th² + hs²)). -/
theorem kernel_eq_neg_deriv_of_zero_pair_term (hs th : ℝ) (hhs : 0 < hs) (hth : 0 < th) :
    -deriv (fun th ↦ log (1 + hs ^ 2 / th ^ 2)) th = 2 * hs ^ 2 / (th * (th ^ 2 + hs ^ 2)) := by
  have hder : HasDerivAt (fun th ↦ log (1 + hs ^ 2 / th ^ 2)) _ th :=
    (((hasDerivAt_const _ (hs ^ 2)).fun_div ((hasDerivAt_id' _).fun_pow 2) (by positivity)).const_add 1).log (by positivity)
  rw [hder.deriv]
  field_simp
  ring

/-- For positive hs and th, the factor hs²/(th² + hs²) of the kernel equals the first two terms of its expansion in the field, hs²/th² − hs⁴/th⁴, plus the exact remainder hs⁶/(th⁴(th² + hs²)). -/
theorem kernel_factor_two_term_expansion_with_remainder (hs th : ℝ) (hhs : 0 < hs) (hth : 0 < th) :
    hs ^ 2 / (th ^ 2 + hs ^ 2) = hs ^ 2 / th ^ 2 - hs ^ 4 / th ^ 4 + hs ^ 6 / (th ^ 4 * (th ^ 2 + hs ^ 2)) := by
  field_simp
  ring

end IsingModelOnACayleyTree
